import Mathlib

/-!
# Deflection of a cantilever stuck to a substrate

A uniform, slender, linearly elastic beam is clamped horizontally at one end above a flat, rigid substrate. It bends down across the gap, and its far part lies flat on the substrate. Slopes are small, and shear deformation, axial force, built-in stress gradients, weight and other loads on the unstuck part are neglected.

The symbol g is the height of the gap, s is the length of the unstuck part from the clamp to the contact edge, and x is the position along the beam measured from the clamp. The deflection, positive towards the substrate, is zero with zero slope at the clamp, and equals g with zero slope at the contact edge. For 0 ≤ x ≤ s it is the cubic u(x) = g·(3(x/s)² − 2(x/s)³).
-/

open Real

namespace DeflectionOfACantileverStuckTo

/-- At the contact edge, x = s, the cubic deflection equals the gap height g. -/
theorem deflection_at_contact_edge_eq_gap (s g : ℝ) (hs : 0 < s) (hg : 0 < g) :
    g * (3 * (s / s) ^ 2 - 2 * (s / s) ^ 3) = g := by
  field_simp
  ring

/-- The slope of the cubic deflection is zero at the contact edge, x = s. -/
theorem slope_at_contact_edge_eq_zero (s g : ℝ) (hs : 0 < s) (hg : 0 < g) :
    deriv (fun x ↦ g * (3 * (x / s) ^ 2 - 2 * (x / s) ^ 3)) s = 0 := by
  have hder : HasDerivAt (fun x ↦ g * (3 * (x / s) ^ 2 - 2 * (x / s) ^ 3)) _ s :=
    (((((hasDerivAt_id' _).div_const s).fun_pow 2).const_mul 3).fun_sub ((((hasDerivAt_id' _).div_const s).fun_pow 3).const_mul 2)).const_mul g
  rw [hder.deriv]
  field_simp
  ring

/-- Halfway along the unstuck part, at x = s/2, the slope of the cubic deflection is 3g/(2s). -/
theorem slope_at_middle_of_unstuck_part (s g : ℝ) (hs : 0 < s) (hg : 0 < g) :
    deriv (fun x ↦ g * (3 * (x / s) ^ 2 - 2 * (x / s) ^ 3)) (s / 2) = 3 * g / (2 * s) := by
  have hder : HasDerivAt (fun x ↦ g * (3 * (x / s) ^ 2 - 2 * (x / s) ^ 3)) _ (s / 2) :=
    (((((hasDerivAt_id' _).div_const s).fun_pow 2).const_mul 3).fun_sub ((((hasDerivAt_id' _).div_const s).fun_pow 3).const_mul 2)).const_mul g
  rw [hder.deriv]
  field_simp
  ring

end DeflectionOfACantileverStuckTo
